import Mathlib

/-!
# Electric field and ripple growth on a current-carrying metal sidewall

Current flows along the sidewall of a thin, strained metal strip, and its wind force drives atoms along the sidewall. The metal fills y < h, with a small ripple h = aa·cos(k·x) of amplitude aa and wavenumber k; x runs along the sidewall. Ef is the electric field along x at the flat sidewall, and aa·Ef·sin(k·x)·exp(k·y) is the first-order change of the potential due to the ripple.

For growth, u is the ripple wavenumber divided by k₀, the fastest-growing wavenumber of the unstressed strip at a reference current. rr is 2Eε²/(g·k₀), with Young's modulus E, elastic strain ε along x and surface stiffness g. In scaled form the growth rate is u²(2f + rr·u − u²). Here f is wind force times relative change of mobility with slope, divided by the reference value of this product.
-/

open Real

namespace ElectricFieldAndRippleGrowthOn

/-- At y = 0, the y-derivative of the potential change equals −Ef times the slope of the ripple. This is the first-order condition that no current crosses the sidewall. -/
theorem potential_normal_deriv_eq_neg_field_mul_slope (x k aa Ef : ℝ) (hx : 0 < x) (hk : 0 < k) (haa : 0 < aa) (hEf : 0 < Ef) :
    deriv (fun y ↦ aa * Ef * sin (k * x) * exp (k * y)) 0 = (-Ef) * deriv (fun x ↦ aa * cos (k * x)) x := by
  have hder1 : HasDerivAt (fun y ↦ aa * Ef * sin (k * x) * exp (k * y)) _ 0 :=
    ((hasDerivAt_id' _).const_mul k).exp.const_mul (aa * Ef * sin (k * x))
  have hder2 : HasDerivAt (fun x ↦ aa * cos (k * x)) _ x :=
    ((hasDerivAt_id' _).const_mul k).cos.const_mul aa
  rw [hder1.deriv, hder2.deriv]
  simp
  ring

/-- The change of the electric field along x, taken at y = 0, is −k·Ef times the ripple height aa·cos(k·x). -/
theorem tangential_field_change_on_ripple (x k aa Ef : ℝ) (hx : 0 < x) (hk : 0 < k) (haa : 0 < aa) (hEf : 0 < Ef) :
    -deriv (fun x ↦ aa * Ef * sin (k * x) * exp (k * 0)) x = (-k) * Ef * aa * cos (k * x) := by
  have hder : HasDerivAt (fun x ↦ aa * Ef * sin (k * x) * exp (k * 0)) _ x :=
    (((hasDerivAt_id' _).const_mul k).sin.const_mul (aa * Ef)).mul_const (exp (k * 0))
  rw [hder.deriv]
  simp
  ring

/-- For a wind force reversed to rr²/8 of its reference strength (f = −rr²/8), the scaled growth rate divided by u² equals −(u − rr/2)². -/
theorem growth_factor_at_reversed_force_eq_neg_square (u rr : ℝ) (hu : 0 < u) (hrr : 0 < rr) :
    (-2) * (rr ^ 2 / 8) + rr * u - u ^ 2 = -(u - rr / 2) ^ 2 := by
  ring

/-- For a mobility that does not change with slope to first order (f = 0), the scaled growth rate u³(rr − u) at u = 3·rr/4 equals (3/4)³·(1/4)·rr⁴. -/
theorem elastic_growth_rate_at_three_quarters_rr (rr : ℝ) (hrr : 0 < rr) :
    (3 * rr / 4) ^ 3 * (rr - 3 * rr / 4) = (3 / 4) ^ 3 * (1 / 4) * rr ^ 4 := by
  ring

end ElectricFieldAndRippleGrowthOn
